import Mathlib

/-!
# Gain in net-acid slope from a photodecomposable base at equal threshold dose

Two photoresists contain the same photoacid generator, of initial density g, which decomposes by first-order kinetics in the exposure dose y with rate constant k, giving one acid per molecule. The acid density is g(1 − exp(−ky)). Net acid means acid minus remaining base.

The first resist holds a photodecomposable base of initial density q that decays with the same rate constant k, leaving q·exp(−ky). The second holds a stable quencher, unchanged by exposure, whose density is matched so that both resists reach the threshold net acid at the same dose.

For a threshold at neutrality (zero net acid), that dose is ln(1 + q/g)/k and the matched density is gq/(g + q). For a threshold f·g, where f is the threshold as a fraction of g, the matched density is q(g − f·g)/(g + q). Slopes are derivatives of net acid with respect to y.
-/

open Real

namespace GainInNetAcidSlopeFrom

/-- With the photodecomposable base, the slope of net acid against dose at a positive dose y is k(g + q)·exp(−ky). -/
theorem net_acid_dose_slope_with_photodecomposable_base (g q k y : ℝ) (hg : 0 < g) (hq : 0 < q) (hk : 0 < k) (hy : 0 < y) :
    deriv (fun y ↦ g * (1 - exp ((-k) * y)) - q * exp ((-k) * y)) y = k * (g + q) * exp ((-k) * y) := by
  have hder : HasDerivAt (fun y ↦ g * (1 - exp ((-k) * y)) - q * exp ((-k) * y)) _ y :=
    ((((hasDerivAt_id' _).const_mul (-k)).exp.const_sub 1).const_mul g).fun_sub (((hasDerivAt_id' _).const_mul (-k)).exp.const_mul q)
  rw [hder.deriv]
  ring

/-- At the neutrality dose ln(1 + q/g)/k, the dose slope of net acid with the photodecomposable base, divided by the slope with the matched stable quencher (assumed nonzero), equals 1 + q/g. -/
theorem slope_ratio_at_neutrality_dose_eq_one_add_loading_ratio (g q k : ℝ) (hg : 0 < g) (hq : 0 < q) (hk : 0 < k)
    (hne : deriv (fun y ↦ g * (1 - exp ((-k) * y)) - g * q / (g + q)) (log (1 + q / g) / k) ≠ 0) :
    deriv (fun y ↦ g * (1 - exp ((-k) * y)) - q * exp ((-k) * y)) (log (1 + q / g) / k) / deriv (fun y ↦ g * (1 - exp ((-k) * y)) - g * q / (g + q)) (log (1 + q / g) / k) = 1 + q / g := by
  have hder1 : HasDerivAt (fun y ↦ g * (1 - exp ((-k) * y)) - q * exp ((-k) * y)) _ (log (1 + q / g) / k) :=
    ((((hasDerivAt_id' _).const_mul (-k)).exp.const_sub 1).const_mul g).fun_sub (((hasDerivAt_id' _).const_mul (-k)).exp.const_mul q)
  have hder2 : HasDerivAt (fun y ↦ g * (1 - exp ((-k) * y)) - g * q / (g + q)) _ (log (1 + q / g) / k) :=
    ((((hasDerivAt_id' _).const_mul (-k)).exp.const_sub 1).const_mul g).sub_const (g * q / (g + q))
  rw [hder1.deriv, hder2.deriv]
  field_simp
  ring

/-- At every positive dose, the net acid minus the positive threshold f·g in the resist with the photodecomposable base is 1 + q/g times the same difference in the resist with a stable quencher of density q(g − f·g)/(g + q). -/
theorem net_acid_stretched_about_threshold_by_one_add_loading_ratio (g q k y f : ℝ) (hg : 0 < g) (hq : 0 < q) (hk : 0 < k) (hy : 0 < y) (hf : 0 < f) :
    g * (1 - exp ((-k) * y)) - q * exp ((-k) * y) - f * g = (1 + q / g) * (g * (1 - exp ((-k) * y)) - q * (g - f * g) / (g + q) - f * g) := by
  field_simp
  ring

end GainInNetAcidSlopeFrom
